import Mathlib

/-!
# Dielectric response and phonon exchange in a simple metal

In a model metal, electrons screen slow fields statically, with dielectric function el at fixed ions. An ion of mass Mi and charge Zi·ec, displaced by u, feels the average field and a further force −Mi·ws2·u; ws2 may have either sign. The dielectric function at angular frequency w is then el + Om2/(ws2 − w²), where Om2 = ni·Zi²·ec²/(e0·Mi) and ni is the number density of ions. The longitudinal mode has wavenumber qq and angular frequency wL. The elementary charge is ec, the vacuum permittivity e0 and the reduced Planck constant hb. For the electron density, the electrons are taken as free and at zero temperature, with mass mm and Fermi energy En.
-/

open Real

namespace DielectricResponseAndPhononExchangeIn

/-- The inverse dielectric function at frequency w is (1/el)·[1 − ω_J²/(ω_L² − w²)]. Here ω_J² = Om2/el and ω_L² = ws2 + Om2/el. -/
theorem inverse_dielectric_function_eq_longitudinal_mode_form (w el Om2 ws2 : ℝ) (hw : 0 < w) (hel : 0 < el) (hOm2 : 0 < Om2)
    (hne : el + Om2 / (ws2 - w ^ 2) ≠ 0) (hne1 : ws2 - w ^ 2 ≠ 0)
    (hne2 : ws2 + Om2 / el - w ^ 2 ≠ 0) :
    1 / (el + Om2 / (ws2 - w ^ 2)) = (1 - Om2 / el / (ws2 + Om2 / el - w ^ 2)) / el := by
  grind

/-- The magnitude of the phonon-exchange interaction at zero energy transfer, multiplied by the crystal volume, equals the screened Coulomb repulsion ec²/(e0·qq²·el) times ω_J²/wL², where ω_J² = ni·Zi²·ec²/(e0·Mi·el). -/
theorem phonon_exchange_magnitude_eq_screened_coulomb_mul_frequency_ratio (el Zi ni Mi qq ec e0 wL hb : ℝ) (hel : 0 < el) (hZi : 0 < Zi) (hni : 0 < ni)
    (hMi : 0 < Mi) (hqq : 0 < qq) (hec : 0 < ec) (he0 : 0 < e0) (hwL : 0 < wL) (hhb : 0 < hb) :
    2 * (ni * Zi * (ec ^ 2 / (e0 * qq ^ 2)) * qq / el) ^ 2 * hb / (2 * ni * Mi * wL) / (hb * wL) = ec ^ 2 / (e0 * qq ^ 2) / el * (ni * Zi ^ 2 * ec ^ 2 / (e0 * Mi)) / el / wL ^ 2 := by
  field_simp

/-- The derivative of the free-electron density with respect to the Fermi energy is 3/(2·En) times the density. -/
theorem deriv_free_electron_density_wrt_fermi_energy (hb En mm : ℝ) (hhb : 0 < hb) (hEn : 0 < En) (hmm : 0 < mm) :
    deriv (fun En ↦ (√(2 * mm * En)) ^ 3 / (3 * π ^ 2 * hb ^ 3)) En = 3 / (2 * En) * (√(2 * mm * En)) ^ 3 / (3 * π ^ 2 * hb ^ 3) := by
  have hder : HasDerivAt (fun En ↦ (√(2 * mm * En)) ^ 3 / (3 * π ^ 2 * hb ^ 3)) _ En :=
    ((((hasDerivAt_id' _).const_mul (2 * mm)).sqrt (by positivity)).fun_pow 3).div_const (3 * π ^ 2 * hb ^ 3)
  rw [hder.deriv]
  grind

end DielectricResponseAndPhononExchangeIn
